import Mathlib

/-!
# Potential of an ionic crystal plane and induction energy of a molecule

A molecule sits above the (001) surface of a rock-salt crystal such as LiF, whose ions of charge ±q are fixed. The charge of a single crystal plane is modelled by one Fourier mode, with surface density (4q/d²)·cc, where d is the distance between neighbouring ions and cc = cos(πx/d)·cos(πy/d). The lateral coordinates x and y run along the rows of neighbouring ions, starting from a positive ion, and z is the height above the plane. Vs is the potential of this plane, Gs = √2·π/d its decay constant and e0 the vacuum permittivity. The molecule is treated as a point with isotropic polarizability al in SI units (4π·e0 times the polarizability volume), in an electric field of strength Ef.
-/

open Real

namespace PotentialOfAnIonicCrystalPlane

/-- With Gs = √2·π/d, the potential (4q/d²)·cc·exp(−Gs·z)/(2·e0·Gs) of a single plane equals q/(4π·e0) · (4√2/d) · cc · exp(−Gs·z). -/
theorem plane_potential_in_coulomb_form (x y z d q e0 Gs cc Vs : ℝ) (hx : 0 < x) (hy : 0 < y) (hz : 0 < z) (hd : 0 < d)
    (hq : 0 < q) (he0 : 0 < e0) (eGs : Gs = √2 * π / d)
    (ecc : cc = cos (π * x / d) * cos (π * y / d))
    (eVs : Vs = 4 * q / d ^ 2 * cc * exp ((-Gs) * z) / (2 * e0 * Gs)) :
    Vs = q / (4 * π * e0) * 4 * √2 / d * cc * exp ((-Gs) * z) := by
  subst eVs ecc eGs
  field_simp
  rw [Real.sq_sqrt (by positivity)]
  ring

/-- For the dipole p = al·Ef, the energy of polarizing the molecule, p²/(2·al), and the energy of the dipole in the field, −p·Ef, add up to −al·Ef²/2. -/
theorem induction_energy_at_induced_dipole (al Ef : ℝ) (hal : 0 < al) (hEf : 0 < Ef) :
    (al * Ef) ^ 2 / (2 * al) - al * Ef * Ef = (-al) * Ef ^ 2 / 2 := by
  field_simp
  ring

end PotentialOfAnIonicCrystalPlane
